import Mathlib

/-!
# Biquadratic exchange and level intervals of a spin pair on an elastic bond

Two spins are coupled by an exchange energy that depends linearly on the stretch u of the bond between them. The stretch is measured from the bond length without exchange. The exchange energy is (a + d·u)·X, where X is the scalar product S₁·S₂ of the dimensionless spins, a is the exchange coupling at u = 0, and d is its derivative with respect to u. The elastic energy is k·u²/2 with stiffness k > 0. For the stretch, the spins are classical and their directions are held fixed, so X is a number.

For the level interval, the spins are quantum spins, both with quantum number s. The spin energy is a·x − q·x², with q = d²/(2k) > 0, where x is an eigenvalue of S₁·S₂. The eigenvalues xa and xb belong to total spin quantum numbers f and f − 1.
-/

open Real

namespace BiquadraticExchangeAndLevelIntervalsOf

/-- For fixed spin directions, the derivative of the exchange plus elastic energy with respect to the stretch u is zero at u = −d·X/k. -/
theorem energy_stationary_at_stretch (X a d k : ℝ) (hk : 0 < k) :
    deriv (fun u ↦ a * X + d * u * X + k * u ^ 2 / 2) ((-d) * X / k) = 0 := by
  have hder : HasDerivAt (fun u ↦ a * X + d * u * X + k * u ^ 2 / 2) _ ((-d) * X / k) :=
    ((((hasDerivAt_id' _).const_mul d).mul_const X).const_add (a * X)).fun_add ((((hasDerivAt_id' _).fun_pow 2).const_mul k).div_const 2)
  rw [hder.deriv]
  grind

/-- At the stretch u = −d·X/k, the exchange and elastic energies add up to a·X − d²·X²/(2k), a bilinear term minus a biquadratic term in the spins. -/
theorem energy_at_stationary_stretch_eq_bilinear_sub_biquadratic (X a d k : ℝ) (hk : 0 < k) :
    a * X + d * ((-d) * X / k) * X + k * ((-d) * X / k) ^ 2 / 2 = a * X - d ^ 2 * X ^ 2 / (2 * k) := by
  field_simp
  ring

/-- The spin energy at total spin f minus that at total spin f − 1 is f·(a + q·(2s(s + 1) − f²)). -/
theorem spin_level_interval_with_biquadratic_exchange (a s f q xa xb : ℝ) (hs : 0 < s) (hf : 0 < f) (hq : 0 < q)
    (exa : xa = (f * (f + 1) - 2 * s * (s + 1)) / 2)
    (exb : xb = (f * (f - 1) - 2 * s * (s + 1)) / 2) :
    a * xa - q * xa ^ 2 - (a * xb - q * xb ^ 2) = f * (a + q * (2 * s * (s + 1) - f ^ 2)) := by
  subst exb exa
  ring

end BiquadraticExchangeAndLevelIntervalsOf
